import Mathlib

/-!
# The Hartree-Fock energy under changes of fractional occupations

Lieb's variational principle lets Hartree-Fock occupations range from 0 to 1. With the orthonormal natural spin orbitals fixed, the energy is E = Σₖ nₖeₖ + Σₖ<ₗ nₖnₗAₖₗ. The theorems are algebraic steps for this expression.

Here n1, n2, n3 are occupations, and e1, e2, e3 are the orbitals' expectation values of kinetic energy plus nuclear attraction. A12, A13, A23 are the pair integrals, direct minus exchange, of a symmetric interaction. The diagonal Fock elements are fₖ = eₖ + Σₗ nₗAₖₗ, with Aₖₗ = Aₗₖ and Aₖₖ = 0.

The amount d is added to the occupation of orbital 1. When it is taken from orbital 2, the energy is E(d), Ezero is E(0), and slope is f₁ − f₂, the derivative of E with respect to d at d = 0. This transfer ranges over −s ≤ d ≤ t.
-/

open Real

namespace TheHartreeFockEnergyUnderChanges

/-- For three fixed spin orbitals, moving an occupation d from orbital 2 to orbital 1 changes the energy by d(f₁ − f₂) − d²·A12, where f₁ and f₂ are the diagonal Fock elements before the transfer. -/
theorem energy_change_under_occupation_transfer (n1 n2 n3 e1 e2 e3 A12 A13 A23 d : ℝ) :
    (n1 + d) * e1 + (n2 - d) * e2 + n3 * e3 + (n1 + d) * (n2 - d) * A12 + (n1 + d) * n3 * A13 + (n2 - d) * n3 * A23 - (n1 * e1 + n2 * e2 + n3 * e3 + n1 * n2 * A12 + n1 * n3 * A13 + n2 * n3 * A23) = d * (e1 + n2 * A12 + n3 * A13 - (e2 + n1 * A12 + n3 * A23)) - d ^ 2 * A12 := by
  ring

/-- For E(d) = Ezero + d·slope − d²·A12 and positive s and t, the starting energy Ezero equals the weighted mean [t·E(−s) + s·E(t)]/(s + t) of the two end values plus s·t·A12. -/
theorem energy_eq_weighted_mean_of_ends_plus_pair_term (A12 slope Ezero s t : ℝ) (hs : 0 < s) (ht : 0 < t) :
    (t * (Ezero + (-s) * slope - (-s) ^ 2 * A12) + s * (Ezero + t * slope - t ^ 2 * A12)) / (s + t) + s * t * A12 = Ezero := by
  field_simp
  ring

/-- For three fixed spin orbitals, adding d to the occupation of orbital 1 alone changes the energy by d times its diagonal Fock element, e1 + n2·A12 + n3·A13. -/
theorem energy_change_linear_in_single_occupation (n1 n2 n3 e1 e2 e3 A12 A13 A23 d : ℝ) :
    (n1 + d) * e1 + n2 * e2 + n3 * e3 + (n1 + d) * n2 * A12 + (n1 + d) * n3 * A13 + n2 * n3 * A23 - (n1 * e1 + n2 * e2 + n3 * e3 + n1 * n2 * A12 + n1 * n3 * A13 + n2 * n3 * A23) = d * (e1 + n2 * A12 + n3 * A13) := by
  ring

/-- One electron divided between two spin orbitals, such as σg and σu of H₂⁺, with occupations ½ + d and ½ − d has E(d) = (e1 + e2)/2 − d(e2 − e1) + (¼ − d²)·A12. -/
theorem energy_of_one_electron_shared_by_two_orbitals (e1 e2 A12 d : ℝ) :
    (1 / 2 + d) * e1 + (1 / 2 - d) * e2 + (1 / 2 + d) * (1 / 2 - d) * A12 = (e1 + e2) / 2 - d * (e2 - e1) + (1 / 4 - d ^ 2) * A12 := by
  ring

end TheHartreeFockEnergyUnderChanges
